import Mathlib

/-!
# Surface relaxation of a crystal with first- and second-neighbour plane coupling

A crystal ends at a flat surface. Its atomic planes move only along the normal, with lateral dimensions fixed, and interact with first- and second-neighbour planes. The energy is taken to second order in the changes eₙ of the spacings, numbered from the surface inward. Let k₁ and k₂ be the second derivatives of the first- and second-neighbour interaction energies per area with respect to plane separation, taken at the bulk separations d and 2d. Stability requires k₁ > 0 and k₁ + 4k₂ > 0.

The symbol s is √((k₁ + 4k₂)/k₁), so (s² − 1)/4 is k₂/k₁. The expression (1 − s)/(1 + s) is the ratio λ = eₙ₊₁/eₙ of successive spacing changes.
-/

open Real

namespace SurfaceRelaxationOfACrystalWith

/-- For s > 0 and s ≠ 1, the ratio λ = (1 − s)/(1 + s) satisfies λ + 1/λ = −2 − k₁/k₂, the force-balance condition for the spacings below the first. -/
theorem strain_ratio_satisfies_deeper_layer_equation (s : ℝ) (hs : 0 < s) (hne : 1 - s ≠ 0) (hne1 : s ^ 2 - 1 ≠ 0) :
    (1 - s) / (1 + s) + (1 + s) / (1 - s) = (-2) - 4 / (s ^ 2 - 1) := by
  field_simp
  ring

/-- With e₂ = λe₁, the effective stiffness of the first spacing, k₁ + k₂(1 + λ), equals (1 + s)/2 in units of k₁. -/
theorem first_spacing_effective_stiffness (s : ℝ) (hs : 0 < s) :
    1 + (s ^ 2 - 1) / 4 * (1 + (1 - s) / (1 + s)) = (1 + s) / 2 := by
  field_simp
  ring

end SurfaceRelaxationOfACrystalWith
